import Mathlib

/-!
# Layer-number variance in the cyclic thinning of MoS₂

A thick 2H-MoS₂ flake is thinned in cycles, each a dose of Cl radicals followed by Ar ions. The surface is modelled as many independent sites, each a stack of layers. In each cycle the exposed layer at a site is removed with probability u, independently of earlier cycles. This probability is the same for every layer, a cycle never removes more than one layer at a site, and no site runs out of layers. After n cycles the number of layers removed at a site then has mean n · u and variance n · u · (1 − u). The symbol s is the mean number of layers removed, so that reaching it takes s / u cycles. The numbers of cycles n and s / u are treated as real numbers.
-/

open Real

namespace LayerNumberVarianceInTheCyclic

/-- At a fixed number of cycles n, the derivative of the variance n · u · (1 − u) of the number of layers removed with respect to the removal probability u is n · (1 − 2u). -/
theorem deriv_variance_at_fixed_cycle_number (u n : ℝ) (hu : 0 < u) (hn : 0 < n) :
    deriv (fun u ↦ n * u * (1 - u)) u = n * (1 - 2 * u) := by
  have hder : HasDerivAt (fun u ↦ n * u * (1 - u)) _ u :=
    ((hasDerivAt_id' _).const_mul n).fun_mul ((hasDerivAt_id' _).const_sub 1)
  rw [hder.deriv]
  ring

/-- For s / u cycles, the variance of the number of layers removed equals the mean number removed, s, times the probability 1 − u that a cycle removes no layer at a site. -/
theorem variance_in_terms_of_mean_removed (u s : ℝ) (hu : 0 < u) (hs : 0 < s) :
    s / u * u * (1 - u) = s * (1 - u) := by
  field_simp

end LayerNumberVarianceInTheCyclic
